import Mathlib

/-!
# Elastic energy of a coherent cubic film and identities for its orientation

A coherent film on an unstrained substrate is treated in linear elasticity. For a cubic crystal, a, b and g are the stiffnesses C₁₁, C₁₂ and C₄₄; u1, u2, u3 are the normal strains along the cubic axes, u4, u5, u6 the tensor shear strains, and tt is the sum of the normal strains.

An isotropic film has Q, three times its bulk modulus, and m, twice its shear modulus. Its in-plane strain is s in all directions, its strain along the film normal is s + z, and it has no shear between the normal and the plane. zs is the value of z for a traction-free surface.

For the film orientation, y1 and y2 are the components of the unit film normal along the first two cubic axes. X1, X2, X3 are the squares of its three components, ps is the sum of their pairwise products, and rs is the product of all three.
-/

open Real

namespace ElasticEnergyOfACoherentCubic

/-- The elastic energy density of a cubic crystal is the sum of a volume part with C₁₁ + 2C₁₂, a part with C₁₁ − C₁₂ for the deviations of the normal strains from their mean, and a part with C₄₄ for the shear strains. -/
theorem cubic_energy_eq_volume_part_add_shear_parts (a b g u1 u2 u3 u4 u5 u6 tt : ℝ) (ha : 0 < a) (hb : 0 < b) (hg : 0 < g)
    (ett : tt = u1 + u2 + u3) :
    a / 2 * (u1 ^ 2 + u2 ^ 2 + u3 ^ 2) + b * (u1 * u2 + u2 * u3 + u3 * u1) + 2 * g * (u4 ^ 2 + u5 ^ 2 + u6 ^ 2) = (a + 2 * b) * tt ^ 2 / 6 + (a - b) / 2 * ((u1 - tt / 3) ^ 2 + (u2 - tt / 3) ^ 2 + (u3 - tt / 3) ^ 2) + 2 * g * (u4 ^ 2 + u5 ^ 2 + u6 ^ 2) := by
  subst ett
  ring

/-- The derivative of the isotropic film's energy density with respect to z, at fixed in-plane strain, is (Q + 2m)/3 times the difference between z and zs. -/
theorem deriv_isotropic_film_energy (m Q s z zs : ℝ) (hm : 0 < m) (hQ : 0 < Q) (hs : 0 < s)
    (ezs : zs = (-3) * Q * s / (Q + 2 * m)) :
    deriv (fun z ↦ Q * (3 * s + z) ^ 2 / 6 + m * z ^ 2 / 3) z = (Q + 2 * m) / 3 * (z - zs) := by
  subst ezs
  have hder : HasDerivAt (fun z ↦ Q * (3 * s + z) ^ 2 / 6 + m * z ^ 2 / 3) _ z :=
    (((((hasDerivAt_id' _).const_add (3 * s)).fun_pow 2).const_mul Q).div_const 6).fun_add ((((hasDerivAt_id' _).fun_pow 2).const_mul m).div_const 3)
  rw [hder.deriv]
  field_simp
  ring

/-- At z = zs, the energy density of the isotropic film is 3mQ/(Q + 2m) times the square of the in-plane strain. -/
theorem isotropic_film_energy_at_free_surface_strain (m Q s zs : ℝ) (hm : 0 < m) (hQ : 0 < Q) (hs : 0 < s)
    (ezs : zs = (-3) * Q * s / (Q + 2 * m)) :
    Q * (3 * s + zs) ^ 2 / 6 + m * zs ^ 2 / 3 = 3 * m * Q / (Q + 2 * m) * s ^ 2 := by
  subst ezs
  field_simp
  ring

/-- For the squared components of the film normal, ps − 9rs equals the sum of the squared differences of each pair, each weighted by the remaining squared component. -/
theorem pair_sum_sub_nine_product_eq_weighted_squares (y1 y2 X1 X2 X3 ps rs : ℝ) (hy1 : 0 < y1) (hy2 : 0 < y2) (eX1 : X1 = y1 ^ 2)
    (eX2 : X2 = y2 ^ 2) (eX3 : X3 = 1 - y1 ^ 2 - y2 ^ 2)
    (eps : ps = X1 * X2 + X2 * X3 + X3 * X1) (ers : rs = X1 * X2 * X3) :
    ps - 9 * rs = X1 * (X2 - X3) ^ 2 + X2 * (X3 - X1) ^ 2 + X3 * (X1 - X2) ^ 2 := by
  subst ers eps eX3 eX2 eX1
  ring

/-- For the squared components of the film normal, 1 − 4ps + 9rs equals the grouped expression in their differences that is used to prove Schur's inequality. -/
theorem one_sub_four_pair_sum_add_nine_product_eq_schur_form (y1 y2 X1 X2 X3 ps rs : ℝ) (hy1 : 0 < y1) (hy2 : 0 < y2) (eX1 : X1 = y1 ^ 2)
    (eX2 : X2 = y2 ^ 2) (eX3 : X3 = 1 - y1 ^ 2 - y2 ^ 2)
    (eps : ps = X1 * X2 + X2 * X3 + X3 * X1) (ers : rs = X1 * X2 * X3) :
    1 - 4 * ps + 9 * rs = (X1 - X2) * (X1 * (X1 - X3) - X2 * (X2 - X3)) + X3 * (X1 - X3) * (X2 - X3) := by
  subst ers eps eX3 eX2 eX1
  ring

/-- For the squared components of the film normal, 1 − 3ps equals half the sum of their squared pairwise differences. -/
theorem one_sub_three_pair_sum_eq_half_sum_sq_differences (y1 y2 X1 X2 X3 ps : ℝ) (hy1 : 0 < y1) (hy2 : 0 < y2) (eX1 : X1 = y1 ^ 2)
    (eX2 : X2 = y2 ^ 2) (eX3 : X3 = 1 - y1 ^ 2 - y2 ^ 2)
    (eps : ps = X1 * X2 + X2 * X3 + X3 * X1) :
    1 - 3 * ps = ((X1 - X2) ^ 2 + (X2 - X3) ^ 2 + (X3 - X1) ^ 2) / 2 := by
  subst eps eX3 eX2 eX1
  ring

end ElasticEnergyOfACoherentCubic
